import Mathlib

/-!
# Slopes of the wrong and the correct floor potential of an etched feature with respect to the electron fraction

Singly charged positive ions enter an etched feature vertically, at constant flux. In a slow sheath each gains the energy e(v0 + a sin φ), where e is the elementary charge, φ the uniformly distributed phase, v0 the mean sheath voltage and a its amplitude, half the peak-to-peak swing, with 0 < a < v0. The perfectly insulating, non-emitting floor has one potential, measured from the mouth and constant over a period; ions with too little energy turn back. The electron fraction s, between 0 and 1, is the mean electron flux reaching the floor divided by the entering ion flux, assumed independent of the potential.

Equating the fraction of ions that land to s gives the steady floor potential v0 + a cos(πs). Mistakenly equating the fraction turned back to s gives v0 − a cos(πs). The theorems differentiate both expressions with respect to s.
-/

open Real

namespace SlopesOfTheWrongAndThe

/-- For positive s, a and v0, the wrong expression v0 − a cos(πs) for the floor potential has the derivative πa sin(πs) with respect to the electron fraction s. -/
theorem wrong_floor_potential_deriv_electron_fraction (s a v0 : ℝ) (hs : 0 < s) (ha : 0 < a) (hv0 : 0 < v0) :
    deriv (fun s ↦ v0 - a * cos (π * s)) s = π * a * sin (π * s) := by
  have hder : HasDerivAt (fun s ↦ v0 - a * cos (π * s)) _ s :=
    (((hasDerivAt_id' _).const_mul π).cos.const_mul a).const_sub v0
  rw [hder.deriv]
  ring

/-- For positive s, a and v0, the steady floor potential v0 + a cos(πs) has the derivative −πa sin(πs) with respect to the electron fraction s. -/
theorem steady_floor_potential_deriv_electron_fraction (s a v0 : ℝ) (hs : 0 < s) (ha : 0 < a) (hv0 : 0 < v0) :
    deriv (fun s ↦ v0 + a * cos (π * s)) s = (-π) * a * sin (π * s) := by
  have hder : HasDerivAt (fun s ↦ v0 + a * cos (π * s)) _ s :=
    (((hasDerivAt_id' _).const_mul π).cos.const_mul a).const_add v0
  rw [hder.deriv]
  ring

end SlopesOfTheWrongAndThe
